import Mathlib

/-!
# Second-order energy of a uniform Dirac electron gas in static scalar and vector potentials

Independent Dirac electrons at zero temperature feel potentials, in energy units, V⁰ = −eφ = V₀ cos qx and V_y = −ecA_y = W cos qx. The induced number density and number current have cosine amplitudes n1 and j1; cc is the speed of light c. Taken as given are the second-order energy density −N₀(g_L V₀² + g_T W²)/4, the quadratic density functional n1²/(4N₀g_L) + j1²/(4c²N₀g_T), and the coupling energy density n1·V₀/2 − j1·W/(2c). Here N₀ = mk_F/(π²ħ²), with electron mass m and Fermi wave number k_F, and g_L, g_T are positive dimensionless response functions. The ground-state amplitudes are −N₀g_L V₀ and cN₀g_T W.

In the density channel K1 = N₀g_L and Va = V₀; in the current channel K1 = N₀g_T and Va = W. Vb is a second potential's amplitude in the same channel. The theorems are algebraic identities, stated for positive values of all variables.
-/

open Real

namespace SecondOrderEnergyOfAUniform

/-- In the density channel, for positive K1, Va and n1, the quadratic functional plus the coupling to the scalar potential equals the square term (n1 + K1·Va)²/(4·K1) plus the second-order energy density −K1·Va²/4. -/
theorem density_energy_completed_square (K1 Va n1 : ℝ) (hK1 : 0 < K1) (hVa : 0 < Va) (hn1 : 0 < n1) :
    n1 ^ 2 / (4 * K1) + n1 * Va / 2 = (n1 + K1 * Va) ^ 2 / (4 * K1) - K1 * Va ^ 2 / 4 := by
  field_simp
  ring

/-- In the current channel, for positive K1, Va, j1 and cc, the quadratic functional plus the coupling to the vector potential equals the square term (j1 − cc·K1·Va)²/(4·cc²·K1) plus the second-order energy density −K1·Va²/4. -/
theorem current_energy_completed_square (K1 Va j1 cc : ℝ) (hK1 : 0 < K1) (hVa : 0 < Va) (hj1 : 0 < j1) (hcc : 0 < cc) :
    j1 ^ 2 / (4 * cc ^ 2 * K1) - j1 * Va / (2 * cc) = (j1 - cc * K1 * Va) ^ 2 / (4 * cc ^ 2 * K1) - K1 * Va ^ 2 / 4 := by
  field_simp
  ring

/-- In either channel, for positive K1, Va and Vb, the second-order ground-state energy density at amplitude Vb minus the trial value obtained from the ground state at Va, namely −K1·Va²/4 − K1·Va·(Vb − Va)/2, equals −K1·(Vb − Va)²/4. -/
theorem ground_minus_trial_energy_eq_neg_square (K1 Va Vb : ℝ) (hK1 : 0 < K1) (hVa : 0 < Va) (hVb : 0 < Vb) :
    (-K1) * Vb ^ 2 / 4 + K1 * Va ^ 2 / 4 + K1 * Va * (Vb - Va) / 2 = (-K1) * (Vb - Va) ^ 2 / 4 := by
  ring

end SecondOrderEnergyOfAUniform
